import Mathlib

/-!
# Cauer ladder of an LED chip on an aluminium board

An LED chip on an aluminium board has a linear thermal model of two Foster cells in series, with positive resistances r1, r2 and positive time constants t1, t2. Its impedance is Z(s) = r1/(1 + s·t1) + r2/(1 + s·t2); over the common denominator, the numerator's coefficient of s is msy = r1·t2 + r2·t1.

The equivalent Cauer ladder has a capacitance ca = t1·t2/msy from junction to ambient, a resistance from junction to board, and a parallel cell Rb, Cb from board to ambient, with time constant ts = Rb·Cb = t1 + t2 − (r1 + r2)·ca.

At time y after a constant heat flow P into the junction starts, the board's temperature rise above ambient, initially zero, is P·Rb·[t2·(1 − exp(−y/t2)) − t1·(1 − exp(−y/t1))]/(t2 − t1), for t1 ≠ t2. These expressions are taken as premises.
-/

open Real

namespace CauerLadderOfAnLedChip

/-- The time constant ts of the ladder's board cell equals (r1·t2² + r2·t1²)/msy. -/
theorem board_cell_time_constant_eq (r1 r2 t1 t2 msy ca ts : ℝ) (hr1 : 0 < r1) (hr2 : 0 < r2) (ht1 : 0 < t1) (ht2 : 0 < t2)
    (emsy : msy = r1 * t2 + r2 * t1) (eca : ca = t1 * t2 / msy)
    (ets : ts = t1 + t2 - (r1 + r2) * ca) :
    ts = (r1 * t2 ^ 2 + r2 * t1 ^ 2) / msy := by
  subst ets eca emsy
  field_simp
  ring

/-- The reciprocal of the ladder's junction capacitance ca equals r1/t1 + r2/t2, the sum of the reciprocals of the Foster capacitances t1/r1 and t2/r2. -/
theorem inverse_junction_capacitance_eq_sum_of_inverse_foster_capacitances (r1 r2 t1 t2 msy ca : ℝ) (hr1 : 0 < r1) (hr2 : 0 < r2) (ht1 : 0 < t1) (ht2 : 0 < t2)
    (emsy : msy = r1 * t2 + r2 * t1) (eca : ca = t1 * t2 / msy) :
    1 / ca = r1 / t1 + r2 / t2 := by
  subst eca emsy
  field_simp

/-- For distinct time constants t1 and t2, the expression for the board's temperature rise divided by P·Rb has zero derivative with respect to the time y at y = 0. -/
theorem board_rise_has_zero_initial_slope (t1 t2 : ℝ) (ht1 : 0 < t1) (ht2 : 0 < t2) (hne : t2 - t1 ≠ 0) :
    deriv (fun y ↦ (t2 * (1 - exp ((-y) / t2)) - t1 * (1 - exp ((-y) / t1))) / (t2 - t1)) 0 = 0 := by
  have hder : HasDerivAt (fun y ↦ (t2 * (1 - exp ((-y) / t2)) - t1 * (1 - exp ((-y) / t1))) / (t2 - t1)) _ 0 :=
    (((((hasDerivAt_id' _).fun_neg.div_const t2).exp.const_sub 1).const_mul t2).fun_sub ((((hasDerivAt_id' _).fun_neg.div_const t1).exp.const_sub 1).const_mul t1)).div_const (t2 - t1)
  rw [hder.deriv]
  field_simp
  ring

end CauerLadderOfAnLedChip
